import Mathlib

/-!
# Silanol condensation between two oxide faces: exponential decay versus second-order kinetics

Two facing hydroxylated oxides with equal silanol densities are annealed from time zero. The condensation Si–OH + HO–Si → Si–O–Si + H₂O is taken as irreversible, with a rate per area equal to a constant times the product of the two facing densities. Each event removes one silanol from each face, so the density n remaining on either face obeys dn/dt = −kk·n². The conversion is 1 − n/N0. A wrong alternative for this model assumes a fixed time constant: dn/dt = −n/ta.

In the theorems, N0 is the initial number of silanols per area on each face, tt is the annealing time, kk is the second-order rate constant, ta is the time constant of the wrong exponential law, and xx is a target conversion. All are taken as positive. Derivatives are with respect to tt.
-/

open Real

namespace SilanolCondensationBetweenTwoOxideFaces

/-- The exponential density n = N0·exp(−tt/ta) satisfies dn/dt = −n/ta, the first-order law wrongly supposed for the condensation. -/
theorem exponential_density_obeys_first_order_law (N0 tt ta : ℝ) (hN0 : 0 < N0) (htt : 0 < tt) (hta : 0 < ta) :
    deriv (fun tt ↦ N0 * exp ((-tt) / ta)) tt = (-N0) * exp ((-tt) / ta) / ta := by
  have hder : HasDerivAt (fun tt ↦ N0 * exp ((-tt) / ta)) _ tt :=
    ((hasDerivAt_id' _).fun_neg.div_const ta).exp.const_mul N0
  rw [hder.deriv]
  ring

/-- The silanol density n = N0/(1 + kk·N0·tt) satisfies the second-order rate law dn/dt = −kk·n² at positive times. -/
theorem hyperbolic_density_obeys_second_order_law (kk N0 tt : ℝ) (hkk : 0 < kk) (hN0 : 0 < N0) (htt : 0 < tt) :
    deriv (fun tt ↦ N0 / (1 + kk * N0 * tt)) tt = (-kk) * (N0 / (1 + kk * N0 * tt)) ^ 2 := by
  have hder : HasDerivAt (fun tt ↦ N0 / (1 + kk * N0 * tt)) _ tt :=
    (hasDerivAt_const _ N0).fun_div (((hasDerivAt_id' _).const_mul (kk * N0)).const_add 1) (by positivity)
  rw [hder.deriv]
  field_simp
  ring

/-- At time zero, the density N0/(1 + kk·N0·tt) equals the initial density N0. -/
theorem second_order_density_starts_at_initial_density (kk N0 : ℝ) (hkk : 0 < kk) (hN0 : 0 < N0) (hne : 1 + kk * N0 * 0 ≠ 0) :
    N0 / (1 + kk * N0 * 0) = N0 := by
  ring

/-- For the density n = N0/(1 + kk·N0·tt), the conversion 1 − n/N0 equals kk·N0·tt/(1 + kk·N0·tt). -/
theorem second_order_conversion_as_function_of_time (kk N0 tt : ℝ) (hkk : 0 < kk) (hN0 : 0 < N0) (htt : 0 < tt) :
    1 - N0 / (1 + kk * N0 * tt) / N0 = kk * N0 * tt / (1 + kk * N0 * tt) := by
  field_simp
  ring

/-- At tt = xx/((1 − xx)·kk·N0), the second-order conversion kk·N0·tt/(1 + kk·N0·tt) equals the target xx, provided the denominators are nonzero. -/
theorem time_to_reach_target_conversion (kk N0 xx : ℝ) (hkk : 0 < kk) (hN0 : 0 < N0) (hxx : 0 < xx)
    (hne : 1 + kk * N0 * (xx / ((1 - xx) * kk * N0)) ≠ 0) (hne1 : (1 - xx) * kk * N0 ≠ 0) :
    kk * N0 * (xx / ((1 - xx) * kk * N0)) / (1 + kk * N0 * (xx / ((1 - xx) * kk * N0))) = xx := by
  grind

end SilanolCondensationBetweenTwoOxideFaces
